import Mathlib

/-!
# Saturable sites in an oxide membrane: Langmuir balance and the saturation factor

Oxidant diffuses with constant diffusivity through an isothermal oxide film, 0 ≤ x ≤ L. Its mobile concentration Cs is held at C₀ at x = 0 and at zero at x = L. Molecules are reversibly immobilised on identical, independent sites of uniform density Ns, each holding one molecule. With capture coefficient ka and release rate kd, the immobile concentration S changes at the rate ka·Cs·(Ns − S) − kd·S. The dilute equilibrium ratio S/Cs is K = ka·Ns/kd.

In the steady state Cs = C₀·u, where u = 1 − x/L is the distance from the downstream face as a fraction of the thickness. With the saturation parameter ys = K·C₀/Ns, the steady immobile concentration is its linear value K·C₀·u times the saturation factor 1/(1 + ys·u). This factor enters the integral for the permeation time lag.
-/

open Real

namespace SaturableSitesInAnOxideMembrane

/-- For positive Cs, Ns, ka and kd, the Langmuir value S = K·Cs/(1 + K·Cs/Ns), with K = ka·Ns/kd, makes the capture rate ka·Cs·(Ns − S) equal to the release rate kd·S. -/
theorem langmuir_isotherm_balances_capture_and_release (Cs Ns ka kd : ℝ) (hCs : 0 < Cs) (hNs : 0 < Ns) (hka : 0 < ka) (hkd : 0 < kd) :
    ka * Cs * (Ns - ka * Ns / kd * Cs / (1 + ka * Ns / kd * Cs / Ns)) = kd * (ka * Ns / kd) * Cs / (1 + ka * Ns / kd * Cs / Ns) := by
  field_simp
  ring

/-- For positive ys and u, the saturation factor 1/(1 + ys·u) equals its first-order form 1 − ys·u plus the exact remainder ys²·u²/(1 + ys·u). -/
theorem saturation_factor_eq_first_order_plus_remainder (ys u : ℝ) (hys : 0 < ys) (hu : 0 < u) :
    1 / (1 + ys * u) = 1 - ys * u + ys ^ 2 * u ^ 2 / (1 + ys * u) := by
  field_simp
  ring

end SaturableSitesInAnOxideMembrane
